import Mathlib

/-!
# Guided wave on a dense transducer array: decay constant and damping

A dense transducer array under an inviscid fluid of density rs is modelled as a locally reacting surface with stiffness Ks and mass Ms per area (Ms includes the near-field fluid mass). In linear acoustics, a bound wave of angular frequency om < √(Ks/Ms) travels along it with wavenumber qq. Its pressure decays into the fluid with the decay constant ka = rs·om²/(Ks − Ms·om²).

The following are taken as premises. For a peak surface pressure amplitude P, the cell-averaged displacement has amplitude |w| = ka·|P|/(rs·om²), and the wave carries the power per width Π = qq·|P|²/(4·rs·om·ka). Weak cell damping, with coefficient b per area, dissipates the power per area b·om²·|w|²/2. Equating this to 2αΠ defines the amplitude attenuation constant α. In the ratio α/b, both b and |P|² cancel.
-/

open Real

namespace GuidedWaveOnADenseTransducer

/-- For positive om, rs, Ks and Ms with Ks ≠ Ms·om², the derivative of the decay constant ka = rs·om²/(Ks − Ms·om²) with respect to om is 2·ka/(om·(1 − Ms·om²/Ks)). -/
theorem decay_constant_frequency_derivative (om rs Ks Ms : ℝ) (hom : 0 < om) (hrs : 0 < rs) (hKs : 0 < Ks) (hMs : 0 < Ms)
    (hne : Ks - Ms * om ^ 2 ≠ 0) (hne1 : om * (1 - Ms * om ^ 2 / Ks) ≠ 0) :
    deriv (fun om ↦ rs * om ^ 2 / (Ks - Ms * om ^ 2)) om = 2 * (rs * om ^ 2 / (Ks - Ms * om ^ 2)) / (om * (1 - Ms * om ^ 2 / Ks)) := by
  have hder : HasDerivAt (fun om ↦ rs * om ^ 2 / (Ks - Ms * om ^ 2)) _ om :=
    (((hasDerivAt_id' _).fun_pow 2).const_mul rs).fun_div ((((hasDerivAt_id' _).fun_pow 2).const_mul Ms).const_sub Ks) hne
  rw [hder.deriv]
  field_simp
  ring

/-- The dissipated power per area, per unit b and |P|², divided by twice the guided power per width, per unit |P|², simplifies to ka³/(rs·om·qq). This ratio is α/b in the energy balance. -/
theorem attenuation_per_damping_from_energy_balance (ka om rs qq : ℝ) (hka : 0 < ka) (hom : 0 < om) (hrs : 0 < rs) (hqq : 0 < qq) :
    om ^ 2 / 2 * (ka / (rs * om ^ 2)) ^ 2 / (2 * qq / (4 * rs * om * ka)) = ka ^ 3 / (rs * om * qq) := by
  field_simp
  ring

end GuidedWaveOnADenseTransducer
